import Mathlib

/-!
# Noise factor of an optical preamplifier and a photodiode

An optical amplifier with power gain G stands in front of a photodiode. Light passes through it once, the signal leaves the carrier populations unchanged, and the only internal loss is absorption by the gain transition. The inversion factor is ns = a/(a − b), where a and b are the emission and absorption coefficients of this transition per unit length. The diode turns each photon into an electron independently with probability eta, and the electronics add no noise.

The noise factor is the signal-to-noise ratio of the input at an ideal photon counter, divided by the ratio after the device. Each ratio is the squared mean signal count over the variance of the count. The input is a strong coherent signal, so noise that does not grow with the signal is neglected.
-/

open Real

namespace NoiseFactorOfAnOpticalPreamplifier

/-- The amplifier's noise factor, written as 1 for the amplified input noise plus (2·ns − 1)(G − 1)/G for the noise added by the amplifier, equals 2·ns·(G − 1)/G + 1/G. -/
theorem input_noise_add_amplifier_noise_eq_noise_factor (ns G : ℝ) (hns : 0 < ns) (hG : 0 < G) :
    1 + (2 * ns - 1) * (G - 1) / G = 2 * ns * (G - 1) / G + 1 / G := by
  field_simp
  ring

/-- The noise factor 1/eta of the photodiode alone, minus the noise factor of amplifier and photodiode together, equals (1 − 1/G)(1/eta − 2·ns). -/
theorem diode_noise_factor_sub_chain_noise_factor (ns G eta : ℝ) (hns : 0 < ns) (hG : 0 < G) (heta : 0 < eta) :
    1 / eta - (2 * ns * (G - 1) / G + 1 / (eta * G)) = (1 - 1 / G) * (1 / eta - 2 * ns) := by
  field_simp
  ring

end NoiseFactorOfAnOpticalPreamplifier
